import Mathlib

/-!
# Stress, ripple energy and growth rate of a strained film with a wetting potential

An isotropic, linearly elastic film is bonded coherently to a semi-infinite substrate with the same Young's modulus Ey and Poisson ratio nu, taken positive. The misfit es is the film's stress-free strain; sflat and sg both denote the flat film's biaxial stress (tension positive). The thickness carries a small ripple, h = h₀ + a·cos(kx), of amplitude a and wave number k, which evolves by surface diffusion. The surface energy γ(h) depends on thickness: g0 is γ(h₀), and g2 is d²γ/dh² at h₀.

With the energy density As = (1−nu²)·sg²/Ey and gk = g0·k² − 2·As·k + g2, the ripple changes the free energy per substrate area by a²·gk/4 and grows at the rate −Bs·k²·gk. The mobility Bs is (surface diffusivity)·(areal density of mobile atoms)·(atomic volume)²/(k_B·T). The scaled wave number is q = k·g0/As, and the scaled wetting term is Lam = g0·g2/As².
-/

open Real

namespace StressRippleEnergyAndGrowthRate

/-- For a positive misfit es, the biaxial stress sflat = −Ey·es/(1−nu) gives, by Hooke's law, the in-plane elastic strain (sflat − nu·sflat)/Ey = −es. -/
theorem flat_film_stress_gives_strain_opposite_to_misfit (Ey es nu sflat : ℝ) (hEy : 0 < Ey) (hes : 0 < es) (hnu : 0 < nu) (hne : 1 - nu ≠ 0)
    (esflat : sflat = (-Ey) * es / (1 - nu)) :
    (sflat - nu * sflat) / Ey = -es := by
  subst esflat
  field_simp
  ring

/-- For a positive misfit es and the flat-film stress sflat = −Ey·es/(1−nu), the energy density (1−nu²)·sflat²/Ey equals (1+nu)/(1−nu)·Ey·es². -/
theorem energy_density_scale_in_terms_of_misfit (Ey es nu sflat : ℝ) (hEy : 0 < Ey) (hes : 0 < es) (hnu : 0 < nu) (hne : 1 - nu ≠ 0)
    (esflat : sflat = (-Ey) * es / (1 - nu)) :
    (1 - nu ^ 2) * sflat ^ 2 / Ey = (1 + nu) / (1 - nu) * Ey * es ^ 2 := by
  subst esflat
  field_simp
  ring

/-- For a tensile stress sg, the already integrated terms of the ripple's elastic energy change per substrate area, −(1+nu)·sg²·a²·k/(4·Ey) times [3(1−nu)/2 − nu/2 + 1/2], sum to −As·k·a²/2. -/
theorem ripple_elastic_energy_terms_sum (k a sg Ey nu As : ℝ) (hk : 0 < k) (ha : 0 < a) (hsg : 0 < sg) (hEy : 0 < Ey)
    (hnu : 0 < nu) (eAs : As = (1 - nu ^ 2) * sg ^ 2 / Ey) :
    (-(1 + nu)) * sg ^ 2 * a ^ 2 * k / (4 * Ey) * (3 / 2 * (1 - nu) - nu / 2 + 1 / 2) = (-As) * k * a ^ 2 / 2 := by
  subst eAs
  ring

/-- For a tensile stress sg and positive g0 and g2, the free-energy coefficient gk equals g0·(k − As/g0)² + g2 − (1−nu²)²·sg⁴/(Ey²·g0). -/
theorem free_energy_coefficient_completed_square (k sg Ey g0 g2 nu As gk : ℝ) (hk : 0 < k) (hsg : 0 < sg) (hEy : 0 < Ey) (hg0 : 0 < g0)
    (hg2 : 0 < g2) (hnu : 0 < nu) (eAs : As = (1 - nu ^ 2) * sg ^ 2 / Ey)
    (egk : gk = g0 * k ^ 2 - 2 * As * k + g2) :
    gk = g0 * (k - As / g0) ^ 2 + g2 - (1 - nu ^ 2) ^ 2 * sg ^ 4 / (Ey ^ 2 * g0) := by
  subst egk eAs
  field_simp
  ring

/-- For a tensile stress sg and positive q and Lam, substituting k = q·As/g0 and g2 = Lam·As²/g0 turns the growth rate −Bs·k²·(g0·k² − 2·As·k + g2) into (Bs·As⁴/g0³)·q²·(2q − q² − Lam). -/
theorem growth_rate_in_scaled_variables (sg Ey Bs g0 q nu Lam As : ℝ) (hsg : 0 < sg) (hEy : 0 < Ey) (hBs : 0 < Bs) (hg0 : 0 < g0)
    (hq : 0 < q) (hnu : 0 < nu) (hLam : 0 < Lam) (eAs : As = (1 - nu ^ 2) * sg ^ 2 / Ey) :
    (-Bs) * (q * As / g0) ^ 2 * (g0 * (q * As / g0) ^ 2 - 2 * ((1 - nu ^ 2) * sg ^ 2 / Ey) * (q * As / g0) + Lam * As ^ 2 / g0) = Bs * As ^ 4 / g0 ^ 3 * q ^ 2 * (2 * q - q ^ 2 - Lam) := by
  subst eAs
  field_simp
  ring

end StressRippleEnergyAndGrowthRate
